import Mathlib

/-!
# Elastic scattering from a target moving along the beam: change of the cross-section factor

A projectile collides elastically and nonrelativistically with a free atom. The mass ratio r is the projectile mass divided by the atom mass, and w = cos χ, where χ is the angle between the initial and final relative velocities. For an atom at rest, the differential cross section in the centre-of-mass frame is multiplied by J = (1 + 2rw + r²)^(3/2) / |1 + rw| to give that of the projectile in the laboratory. If the atom moves along the beam, ez is its velocity component in the beam direction divided by the projectile speed. With the cross section defined per relative flux, J then keeps its form, with r replaced by (r + ez)/(1 − ez). The angle χ is held fixed.
-/

open Real

namespace ElasticScatteringFromATargetMoving

/-- For w > 0, the derivative of ln J with respect to ez, taken at ez = 0, is (1 + r)[3(r + w)/(1 + 2rw + r²) − w/(1 + rw)]. -/
theorem deriv_log_cross_section_factor_at_target_rest (r w : ℝ) (hr : 0 < r) (hw : 0 < w) :
    deriv (fun ez ↦ 3 / 2 * log (1 + 2 * ((r + ez) / (1 - ez)) * w + ((r + ez) / (1 - ez)) ^ 2) - log (1 + (r + ez) / (1 - ez) * w)) 0 = (1 + r) * (3 * (r + w) / (1 + 2 * r * w + r ^ 2) - w / (1 + r * w)) := by
  have hder : HasDerivAt (fun ez ↦ 3 / 2 * log (1 + 2 * ((r + ez) / (1 - ez)) * w + ((r + ez) / (1 - ez)) ^ 2) - log (1 + (r + ez) / (1 - ez) * w)) _ 0 :=
    (((((((((hasDerivAt_id' _).const_add r).fun_div ((hasDerivAt_id' _).const_sub 1) (by positivity)).const_mul 2).mul_const w).const_add 1).fun_add ((((hasDerivAt_id' _).const_add r).fun_div ((hasDerivAt_id' _).const_sub 1) (by positivity)).fun_pow 2)).log (by positivity)).const_mul (3 / 2)).fun_sub ((((((hasDerivAt_id' _).const_add r).fun_div ((hasDerivAt_id' _).const_sub 1) (by positivity)).mul_const w).const_add 1).log (by positivity))
  rw [hder.deriv]
  ring

/-- At w = −r, where a projectile scattered by an atom at rest leaves at right angles to the beam, the coefficient (1 + r)[3(r + w)/(1 + 2rw + r²) − w/(1 + rw)] of the relative change of J equals r/(1 − r). -/
theorem cross_section_factor_coefficient_at_right_angle (r : ℝ) (hr : 0 < r) (hne : 1 + 2 * r * (-r) + r ^ 2 ≠ 0) (hne1 : 1 + r * (-r) ≠ 0)
    (hne2 : 1 - r ≠ 0) :
    (1 + r) * (3 * (r + (-r)) / (1 + 2 * r * (-r) + r ^ 2) - (-r) / (1 + r * (-r))) = r / (1 - r) := by
  grind

end ElasticScatteringFromATargetMoving
